import Mathlib

/-!
# Secondary extinction in a mosaic crystal plate: the reflected ray and the power balance of the two beams

A monochromatic neutron beam crosses a mosaic crystal plate in symmetric transmission. One reflection is excited, and the blocks scatter kinematically and add in intensity. The Bragg angle is th, and u is the rocking angle about the normal to the scattering plane, both in radians. Along the turned crystal's mean plane normal, a reflected ray's unit direction has, to first order, the component 2 sin(th) − sin(th + u).

The path travelled by either beam is z, the depth divided by cos(th). P0 and P1 are the incident and diffracted powers at z, normalised to unit incident power at entry. The coefficient sg is the probability per unit path of scattering from one beam into the other, equal in both directions. The linear coefficient att describes the loss of power from either beam by absorption and incoherent scattering.
-/

open Real

namespace SecondaryExtinctionInAMosaicCrystal

/-- The reflected ray's component along the mean plane normal, 2 sin(th) − sin(th + u), has derivative −cos(th) with respect to the rocking angle u at u = 0. -/
theorem reflected_ray_normal_component_deriv_at_bragg_setting (th : ℝ) (hth : 0 < th) :
    deriv (fun u ↦ 2 * sin th - sin (th + u)) 0 = -cos th := by
  have hder : HasDerivAt (fun u ↦ 2 * sin th - sin (th + u)) _ 0 :=
    ((hasDerivAt_id' _).const_add th).sin.const_sub (2 * sin th)
  rw [hder.deriv]
  ring

/-- For positive sg, att and z, the powers P0 = ½ exp(−att·z)(1 + exp(−2·sg·z)) and P1 = ½ exp(−att·z)(1 − exp(−2·sg·z)) satisfy the balance equation of the incident beam, dP0/dz = −(att + sg)·P0 + sg·P1. -/
theorem incident_power_satisfies_balance_equation (sg att z P0 P1 : ℝ) (hsg : 0 < sg) (hatt : 0 < att) (hz : 0 < z)
    (eP0 : P0 = exp ((-att) * z) * (1 + exp ((-2) * sg * z)) / 2)
    (eP1 : P1 = exp ((-att) * z) * (1 - exp ((-2) * sg * z)) / 2) :
    deriv (fun z ↦ exp ((-att) * z) * (1 + exp ((-2) * sg * z)) / 2) z = (-(att + sg)) * P0 + sg * P1 := by
  subst eP1 eP0
  have hder : HasDerivAt (fun z ↦ exp ((-att) * z) * (1 + exp ((-2) * sg * z)) / 2) _ z :=
    (((hasDerivAt_id' _).const_mul (-att)).exp.fun_mul (((hasDerivAt_id' _).const_mul ((-2) * sg)).exp.const_add 1)).div_const 2
  rw [hder.deriv]
  ring

/-- For positive sg, att and z, the powers P0 = ½ exp(−att·z)(1 + exp(−2·sg·z)) and P1 = ½ exp(−att·z)(1 − exp(−2·sg·z)) satisfy the balance equation of the diffracted beam, dP1/dz = −(att + sg)·P1 + sg·P0. -/
theorem diffracted_power_satisfies_balance_equation (sg att z P0 P1 : ℝ) (hsg : 0 < sg) (hatt : 0 < att) (hz : 0 < z)
    (eP0 : P0 = exp ((-att) * z) * (1 + exp ((-2) * sg * z)) / 2)
    (eP1 : P1 = exp ((-att) * z) * (1 - exp ((-2) * sg * z)) / 2) :
    deriv (fun z ↦ exp ((-att) * z) * (1 - exp ((-2) * sg * z)) / 2) z = (-(att + sg)) * P1 + sg * P0 := by
  subst eP1 eP0
  have hder : HasDerivAt (fun z ↦ exp ((-att) * z) * (1 - exp ((-2) * sg * z)) / 2) _ z :=
    (((hasDerivAt_id' _).const_mul (-att)).exp.fun_mul (((hasDerivAt_id' _).const_mul ((-2) * sg)).exp.const_sub 1)).div_const 2
  rw [hder.deriv]
  ring

end SecondaryExtinctionInAMosaicCrystal
